import Mathlib

/-!
# Average fidelity, entanglement fidelity and the idle qubit

A quantum channel in dimension dd has entanglement fidelity fe, the intended operation being the identity. Haar twirling preserves its entanglement and average fidelities and yields a depolarising channel with parameter p, for which they equal p + (1−p)/dd² and p + (1−p)/dd respectively. These facts are premises.

An idle qubit obeys a Lindblad equation with decay rate gd, excitation rate gu and pure dephasing; T₁ = 1/(gd+gu) is its relaxation time, T₂ its coherence time. For storage time t, e1 and l1 both denote exp(−t/T₁), l2 is exp(−t/T₂), and ph is the phase Δ·t, with Δ the qubit's angular frequency minus the rotating frame's. The stationary upper-level population is ns; sv0 and sv1 are the probabilities of finding the qubit at time t in its initial level, lower and upper respectively. Its entanglement fidelity is taken as (1+l1+2·l2·cos ph)/4.
-/

open Real

namespace AverageFidelityEntanglementFidelityAndThe

/-- With the depolarising parameter p = (dd²·fe − 1)/(dd² − 1), the entanglement fidelity expression p + (1 − p)/dd² equals fe. -/
theorem depolarising_parameter_reproduces_entanglement_fidelity (fe dd : ℝ) (hfe : 0 < fe) (hdd : 0 < dd) (hne : dd ^ 2 - 1 ≠ 0) :
    (dd ^ 2 * fe - 1) / (dd ^ 2 - 1) + (1 - (dd ^ 2 * fe - 1) / (dd ^ 2 - 1)) / dd ^ 2 = fe := by
  field_simp
  ring

/-- With the depolarising parameter p = (dd²·fe − 1)/(dd² − 1), the average fidelity expression p + (1 − p)/dd equals (dd·fe + 1)/(dd + 1). -/
theorem depolarising_average_fidelity_from_entanglement_fidelity (fe dd : ℝ) (hfe : 0 < fe) (hdd : 0 < dd) (hne : dd ^ 2 - 1 ≠ 0) :
    (dd ^ 2 * fe - 1) / (dd ^ 2 - 1) + (1 - (dd ^ 2 * fe - 1) / (dd ^ 2 - 1)) / dd = (dd * fe + 1) / (dd + 1) := by
  field_simp
  ring

/-- One minus the average fidelity (dd·fe + 1)/(dd + 1) equals dd/(dd + 1) times the entanglement infidelity 1 − fe. -/
theorem average_infidelity_proportional_to_entanglement_infidelity (fe dd : ℝ) (hfe : 0 < fe) (hdd : 0 < dd) :
    1 - (dd * fe + 1) / (dd + 1) = dd * (1 - fe) / (dd + 1) := by
  field_simp
  ring

/-- The probabilities sv0 = 1 − ns·(1 − e1) and sv1 = e1 + ns·(1 − e1) of finding the qubit in its initial level have the product e1 + ns·(1 − ns)·(1 − e1)². -/
theorem product_of_level_survival_probabilities (t gd gu e1 ns sv0 sv1 : ℝ) (ht : 0 < t) (hgd : 0 < gd) (hgu : 0 < gu)
    (ee1 : e1 = exp ((-(gd + gu)) * t)) (ens : ns = gu / (gd + gu))
    (esv0 : sv0 = 1 - ns * (1 - e1)) (esv1 : sv1 = e1 + ns * (1 - e1)) :
    sv0 * sv1 = e1 + ns * (1 - ns) * (1 - e1) ^ 2 := by
  subst esv1 esv0 ens ee1
  ring

/-- Inserting the idle qubit's entanglement fidelity (1 + l1 + 2·l2·cos ph)/4 for fe in the two-level average fidelity (2·fe + 1)/3 gives 1/2 + l1/6 + (l2·cos ph)/3. -/
theorem idle_qubit_average_fidelity_from_entanglement_fidelity (ph l1 l2 : ℝ) (hl1 : 0 < l1) (hl2 : 0 < l2) :
    (2 * (1 + l1 + 2 * l2 * cos ph) / 4 + 1) / 3 = 1 / 2 + l1 / 6 + l2 * cos ph / 3 := by
  ring

end AverageFidelityEntanglementFidelityAndThe
